import Mathlib

/-!
# Constraint counting in a hydrogenated silicon network

A finite, connected, unsupported network of hydrogenated amorphous silicon has NS silicon atoms, each with four bonds (no three coplanar), and NH hydrogen atoms, each bonded to one silicon. For small displacements, each bond length gives one constraint and the angles at each silicon give five independent ones. There are 2·NS − NH/2 Si–Si bonds. Coordinates (three per atom) minus constraints equals F − S: independent zero modes (including rigid motions) minus redundant constraints. The hydrogen fraction is x = NH/(NS + NH), and y = NH/NS. In SiₙH₂ₙ₊₂, n counts silicon atoms; in the cross-linking theorem, n counts hydrogen atoms beforehand. A large film of SiH₂ strands joined at SiH branch points (1 < y < 2) has, per silicon atom, y − 1 SiH₂ groups and 3(2 − y)/2 strands. The theorems check the algebra of these counts, treated as real numbers.
-/

open Real

namespace ConstraintCountingInAHydrogenatedSilicon

/-- The (4·NS − NH)/2 Si–Si bonds, the NH Si–H bonds and the 5·NS bending constraints add up to 7·NS + NH/2 constraints. -/
theorem total_constraint_count (NS NH : ℝ) (hNS : 0 < NS) (hNH : 0 < NH) :
    (4 * NS - NH) / 2 + NH + 5 * NS = 7 * NS + NH / 2 := by
  ring

/-- With 7 constraints per silicon atom and 1/2 per hydrogen atom, the mean count per atom at hydrogen fraction x is 7 − 13x/2. -/
theorem mean_constraints_per_atom (x : ℝ) (hx : 0 < x) :
    7 * (1 - x) + x / 2 = 7 - 13 * x / 2 := by
  ring

/-- The 3(NS + NH) coordinates minus the 7·NS + NH/2 constraints come to 5·NH/2 − 4·NS. -/
theorem coordinates_minus_constraints (NS NH : ℝ) (hNS : 0 < NS) (hNH : 0 < NH) :
    3 * (NS + NH) - (7 * NS + NH / 2) = 5 * NH / 2 - 4 * NS := by
  ring

/-- Coordinates minus constraints, 5·NH/2 − 4·NS, equals the number of atoms times 13x/2 − 4, where x = NH/(NS + NH) is the hydrogen fraction. -/
theorem coordinates_minus_constraints_by_hydrogen_fraction (NS NH : ℝ) (hNS : 0 < NS) (hNH : 0 < NH) :
    5 * NH / 2 - 4 * NS = (NS + NH) * (13 * (NH / (NS + NH)) / 2 - 4) := by
  field_simp
  ring

/-- Six freedoms for each rigid unit (a silicon atom with its four neighbours), minus five conditions for each Si–Si bond taken as a hinge, give 5·NH/2 − 4·NS, the same value as coordinates minus constraints. -/
theorem hinge_count_agrees_with_constraint_count (NS NH : ℝ) (hNS : 0 < NS) (hNH : 0 < NH) :
    6 * NS - 5 * (2 * NS - NH / 2) = 5 * NH / 2 - 4 * NS := by
  ring

/-- For SiₙH₂ₙ₊₂, with n silicon atoms and 2n + 2 hydrogen atoms, coordinates minus constraints equals n + 5. -/
theorem silane_coordinates_minus_constraints (n : ℝ) (hn : 0 < n) :
    5 * (2 * n + 2) / 2 - 4 * n = n + 5 := by
  ring

/-- With 2·NS + 2 hydrogen atoms, the number of Si–Si bonds is NS − 1. -/
theorem silicon_bond_count_at_silane_composition (NS : ℝ) (hNS : 0 < NS) :
    2 * NS - (2 * NS + 2) / 2 = NS - 1 := by
  ring

/-- When a cross-link forms by loss of H₂, so that the number of hydrogen atoms falls from n to n − 2 at fixed NS, coordinates minus constraints falls by 5. -/
theorem cross_link_lowers_coordinates_minus_constraints_by_five (NS n : ℝ) (hNS : 0 < NS) (hn : 0 < n) :
    5 * (n - 2) / 2 - 4 * NS - (5 * n / 2 - 4 * NS) = -5 := by
  ring

/-- Coordinates minus constraints per silicon atom, 5y/2 − 4, divided by the 3(2 − y)/2 strands per silicon atom, is one less than the mean number of SiH₂ groups per strand, 2(y − 1)/[3(2 − y)]. -/
theorem coordinates_minus_constraints_per_strand (y : ℝ) (hy : 0 < y) (hne : 3 * (2 - y) / 2 ≠ 0) (hne1 : 3 * (2 - y) ≠ 0) :
    (5 * y / 2 - 4) / (3 * (2 - y) / 2) = 2 * (y - 1) / (3 * (2 - y)) - 1 := by
  grind

end ConstraintCountingInAHydrogenatedSilicon
